import Mathlib

/-!
# Electron transfer between two traps: crossing parabolas and the activation free energy

An electron passes from a filled donor trap to an empty acceptor trap in an oxide. A dimensionless coordinate x describes the relaxation of the surrounding atoms, with the reactant minimum at x = 0 and the product minimum at x = 1. The free energy curves are taken as L·x² for the reactant state and L·(1 − x)² + G for the product state. Here L > 0 is the reorganization energy and G the reaction free energy, the negative of the driving force. The transfer is assumed to happen where the curves cross, at x = xc. The activation free energy bar is the height of the crossing above the reactant minimum. The thermal energy th is Boltzmann's constant times the temperature. For the temperature dependence, the rate is taken as proportional to (L·th)^(−1/2)·exp(−bar/th), with a constant electronic coupling.
-/

open Real

namespace ElectronTransferBetweenTwoTrapsCrossing

/-- The reactant and product free energy curves have equal values at xc = (1 + G/L)/2. -/
theorem curves_cross_at_xc (L G xc : ℝ) (hL : 0 < L) (exc : xc = (1 + G / L) / 2) :
    L * xc ^ 2 = L * (1 - xc) ^ 2 + G := by
  subst exc
  field_simp
  ring

/-- The height of the reactant curve at xc is (L + G)²/(4L). -/
theorem crossing_height_eq_activation_free_energy (L G bar xc : ℝ) (hL : 0 < L) (ebar : bar = (L + G) ^ 2 / (4 * L))
    (exc : xc = (1 + G / L) / 2) :
    L * xc ^ 2 = bar := by
  subst exc ebar
  field_simp
  ring

/-- The derivative of the activation free energy with respect to the reaction free energy, at fixed reorganization energy, equals the crossing position xc. -/
theorem deriv_activation_free_energy_eq_crossing_position (L G xc : ℝ) (hL : 0 < L) (exc : xc = (1 + G / L) / 2) :
    deriv (fun G ↦ (L + G) ^ 2 / (4 * L)) G = xc := by
  subst exc
  have hder : HasDerivAt (fun G ↦ (L + G) ^ 2 / (4 * L)) _ G :=
    (((hasDerivAt_id' _).const_add L).fun_pow 2).div_const (4 * L)
  rw [hder.deriv]
  field_simp
  ring

/-- At the crossing, the slope of the reactant curve divided by the reactant slope minus the product slope equals xc, provided the two slopes differ. -/
theorem slope_ratio_eq_crossing_position (L G xc : ℝ) (hL : 0 < L)
    (hne : deriv (fun x ↦ L * x ^ 2) xc - deriv (fun x ↦ L * (1 - x) ^ 2 + G) xc ≠ 0)
    (exc : xc = (1 + G / L) / 2) :
    deriv (fun x ↦ L * x ^ 2) xc / (deriv (fun x ↦ L * x ^ 2) xc - deriv (fun x ↦ L * (1 - x) ^ 2 + G) xc) = xc := by
  subst exc
  have hder1 : HasDerivAt (fun x ↦ L * x ^ 2) _ ((1 + G / L) / 2) :=
    ((hasDerivAt_id' _).fun_pow 2).const_mul L
  have hder2 : HasDerivAt (fun x ↦ L * (1 - x) ^ 2 + G) _ ((1 + G / L) / 2) :=
    ((((hasDerivAt_id' _).const_sub 1).fun_pow 2).const_mul L).add_const G
  rw [hder1.deriv, hder2.deriv]
  grind

/-- The activation free energy is the sum of L/4, a term G/2 linear in the reaction free energy, and a quadratic term G²/(4L). -/
theorem activation_free_energy_expansion (L G bar : ℝ) (hL : 0 < L) (ebar : bar = (L + G) ^ 2 / (4 * L)) :
    bar = L / 4 + G / 2 + G ^ 2 / (4 * L) := by
  subst ebar
  field_simp
  ring

/-- At fixed reorganization energy and reaction free energy, the derivative of the logarithm of the rate with respect to the logarithm of the temperature is −1/2 + bar/th. -/
theorem log_rate_deriv_log_temperature (L th G bar : ℝ) (hL : 0 < L) (hth : 0 < th) (ebar : bar = (L + G) ^ 2 / (4 * L)) :
    th * deriv (fun th ↦ (-log (L * th)) / 2 - (L + G) ^ 2 / (4 * L) / th) th = (-1) / 2 + bar / th := by
  subst ebar
  have hder : HasDerivAt (fun th ↦ (-log (L * th)) / 2 - (L + G) ^ 2 / (4 * L) / th) _ th :=
    ((((hasDerivAt_id' _).const_mul L).log (by positivity)).fun_neg.div_const 2).fun_sub ((hasDerivAt_const _ ((L + G) ^ 2 / (4 * L))).fun_div (hasDerivAt_id' _) (by positivity))
  rw [hder.deriv]
  field_simp
  ring

/-- The derivative of the activation free energy with respect to the reorganization energy, at fixed reaction free energy, is (1 − (G/L)²)/4. -/
theorem deriv_activation_free_energy_reorganization_energy (L G : ℝ) (hL : 0 < L) :
    deriv (fun L ↦ (L + G) ^ 2 / (4 * L)) L = (1 - (G / L) ^ 2) / 4 := by
  have hder : HasDerivAt (fun L ↦ (L + G) ^ 2 / (4 * L)) _ L :=
    (((hasDerivAt_id' _).add_const G).fun_pow 2).fun_div ((hasDerivAt_id' _).const_mul 4) (by positivity)
  rw [hder.deriv]
  field_simp
  ring

end ElectronTransferBetweenTwoTrapsCrossing
